import Mathlib

/-!
# Adiabatic elimination in a far-detuned Λ system: relative error bound and bright-state eigenvalue

Two fields with constant Rabi frequencies Ω₁, Ω₂ couple two ground states to an excited state decaying at rate Γ (rotating-wave approximation). The one- and two-photon detunings are Δ and δ. Put z = Δ + iΓ/2 and g = ½√(|Ω₁|² + |Ω₂|²). The system starts in the ground space, and t is the elapsed time.

The symbols are zz = |z|, et = g/zz, q = g²/zz² and ka = |δ|/2 + g²/zz, which bounds the norm of the effective two-level generator. Eliminating the excited state changes the no-emission ground amplitudes by at most A = et²(2 + 3·ka·t + ka²t²/2) in norm.

At δ = 0, the bright ground superposition and the excited state have eigenvalues λ (angular frequencies) obeying λ(λ + z) = g². The second theorem takes z real and positive (Γ neglected, Δ > 0), so z = zz; lam is the root vanishing with g.
-/

open Real

namespace AdiabaticEliminationInAFarDetuned

/-- For positive t, ka, et and zz, the amplitude error bound A divided by the phase scale et²·zz·t of the eliminated coupling equals 2/(zz·t) + 3·ka/zz + ka²·t/(2·zz). -/
theorem amplitude_error_bound_over_phase_scale (t ka et zz : ℝ) (ht : 0 < t) (hka : 0 < ka) (het : 0 < et) (hzz : 0 < zz) :
    et ^ 2 * (2 + 3 * ka * t + ka ^ 2 * t ^ 2 / 2) / (et ^ 2 * zz * t) = 2 / (zz * t) + 3 * ka / zz + ka ^ 2 * t / (2 * zz) := by
  field_simp

/-- For real positive zz and q, the value lam = zz·(√(1 + 4q) − 1)/2 satisfies lam·(lam + zz) = q·zz². With q·zz² = g², this is the eigenvalue equation of the bright and excited states when decay is neglected. -/
theorem bright_root_solves_eigenvalue_equation_for_real_detuning (q zz lam : ℝ) (hq : 0 < q) (hzz : 0 < zz) (elam : lam = zz * (√(1 + 4 * q) - 1) / 2) :
    lam * (lam + zz) = q * zz ^ 2 := by
  subst elam
  grind

end AdiabaticEliminationInAFarDetuned
